import Mathlib

/-!
# Germanium profile ahead of an oxidation front in SiGe

An oxidation front recedes at constant speed v into a deep Si–Ge alloy of constant atomic density, with constant interdiffusion coefficient Dd. The distance from the front into the alloy is z. In the steady state, the Ge fraction is cs at the front, ca at depth d and seg at depth z. The Ge flux divided by the atomic density is jj, counted positive towards the front, and rr = exp(−v·d/Dd).

The uptake factor qq is the Ge fraction among the atoms entering the oxide divided by the Ge fraction of the alloy at the front; no Ge returns from the oxide. For the time-dependent problem, s is the Laplace variable belonging to time, and the transformed deviation from the initial uniform composition varies with depth as exp(−λz), where λ = (v + √(v² + 4·Dd·s))/(2·Dd).
-/

open Real

namespace GermaniumProfileAheadOfAnOxidation

/-- For the exponential Ge profile with flux jj, Dd times the derivative of the Ge fraction with respect to z, plus v times the Ge fraction, equals jj. -/
theorem ge_profile_satisfies_constant_flux_law (z v Dd d ca cs rr jj seg : ℝ) (hz : 0 < z) (hv : 0 < v) (hDd : 0 < Dd) (hd : 0 < d)
    (hca : 0 < ca) (hcs : 0 < cs) (hne : 1 - rr ≠ 0) (hne1 : 1 - exp ((-v) * d / Dd) ≠ 0)
    (err : rr = exp ((-v) * d / Dd)) (ejj : jj = v * (ca - rr * cs) / (1 - rr))
    (eseg : seg = jj / v + (cs - jj / v) * exp ((-v) * z / Dd)) :
    Dd * deriv (fun z ↦ v * (ca - exp ((-v) * d / Dd) * cs) / (1 - exp ((-v) * d / Dd)) / v + (cs - v * (ca - exp ((-v) * d / Dd) * cs) / (1 - exp ((-v) * d / Dd)) / v) * exp ((-v) * z / Dd)) z + v * seg = jj := by
  subst eseg ejj err
  have hder : HasDerivAt (fun z ↦ v * (ca - exp ((-v) * d / Dd) * cs) / (1 - exp ((-v) * d / Dd)) / v + (cs - v * (ca - exp ((-v) * d / Dd) * cs) / (1 - exp ((-v) * d / Dd)) / v) * exp ((-v) * z / Dd)) _ z :=
    ((((hasDerivAt_id' _).const_mul (-v)).div_const Dd).exp.const_mul (cs - v * (ca - exp ((-v) * d / Dd) * cs) / (1 - exp ((-v) * d / Dd)) / v)).const_add (v * (ca - exp ((-v) * d / Dd) * cs) / (1 - exp ((-v) * d / Dd)) / v)
  rw [hder.deriv]
  field_simp
  ring

/-- At depth d, the exponential Ge profile built from cs and ca takes the value ca. -/
theorem ge_profile_at_depth_d_eq_ca (v Dd d ca cs : ℝ) (hv : 0 < v) (hDd : 0 < Dd) (hd : 0 < d) (hca : 0 < ca) (hcs : 0 < cs)
    (hne : 1 - exp ((-v) * d / Dd) ≠ 0) :
    v * (ca - exp ((-v) * d / Dd) * cs) / (1 - exp ((-v) * d / Dd)) / v + (cs - v * (ca - exp ((-v) * d / Dd) * cs) / (1 - exp ((-v) * d / Dd)) / v) * exp ((-v) * d / Dd) = ca := by
  grind

/-- At s = −qq(1 − qq)v²/Dd, the expression v² + 4·Dd·s under the square root in λ equals (1 − 2qq)²v². -/
theorem decay_constant_radicand_at_uptake_dependent_s (v Dd qq : ℝ) (hv : 0 < v) (hDd : 0 < Dd) (hqq : 0 < qq) :
    v ^ 2 + 4 * Dd * ((-qq) * (1 - qq) * v ^ 2 / Dd) = (1 - 2 * qq) ^ 2 * v ^ 2 := by
  field_simp
  ring

end GermaniumProfileAheadOfAnOxidation
